import Mathlib

/-!
# Resistance drift of an amorphous GeTe cell across a temperature step

Amorphous GeTe is modelled by independent defects relaxing irreversibly at Arrhenius rates with attempt time tau. Their barriers are uniform between El and El+Wd. In the sharp-front approximation, with the front inside this range, the relaxed fraction at age ta and constant temperature T is f = (k_BT·ln(ta/tau)−El)/Wd. The resistance is R = R₀·exp[(E₀+Dl·f)/k_BT], with R₀, E₀ and Dl constant.

A cell ages at T₁ and is suddenly cooled to T₂; tha = k_BT₁ and thb = k_BT₂. The equivalent time t₂ is the age giving the same f at T₂. During a further time s, the resistance grows by the factor (1+xx)^(Dl/Wd), where xx = s/t₂.

In the second theorem, qq is any positive constant multiplying the age. In the third, qq = t₂/t₂ʷ, where t₂ʷ is the incorrect estimate of t₂ from the mean barrier's Arrhenius factor.
-/

open Real

namespace ResistanceDriftOfAnAmorphousGete

/-- For a cell aged and read at T₁, the age-dependent part Dl·f/tha of ln R has slope Dl/Wd against ln ta. This slope is the drift exponent. -/
theorem drift_exponent_eq_activation_rise_div_barrier_width (ta tau tha Wd Dl El : ℝ) (hta : 0 < ta) (htau : 0 < tau) (htha : 0 < tha) (hWd : 0 < Wd)
    (hDl : 0 < Dl) (hEl : 0 < El) :
    ta * deriv (fun ta ↦ Dl * (tha * log (ta / tau) - El) / (Wd * tha)) ta = Dl / Wd := by
  have hder : HasDerivAt (fun ta ↦ Dl * (tha * log (ta / tau) - El) / (Wd * tha)) _ ta :=
    ((((((hasDerivAt_id' _).div_const tau).log (by positivity)).const_mul tha).sub_const El).const_mul Dl).div_const (Wd * tha)
  rw [hder.deriv]
  field_simp

/-- The relaxed fraction at T₂, evaluated at the rescaled age qq·ta, has slope thb/Wd against ln ta, whatever the positive constant qq. -/
theorem relaxed_fraction_log_slope_independent_of_time_factor (ta tau thb Wd El qq : ℝ) (hta : 0 < ta) (htau : 0 < tau) (hthb : 0 < thb) (hWd : 0 < Wd)
    (hEl : 0 < El) (hqq : 0 < qq) :
    ta * deriv (fun ta ↦ (thb * log (qq * ta / tau) - El) / Wd) ta = thb / Wd := by
  have hder : HasDerivAt (fun ta ↦ (thb * log (qq * ta / tau) - El) / Wd) _ ta :=
    ((((((hasDerivAt_id' _).const_mul qq).div_const tau).log (by positivity)).const_mul thb).sub_const El).div_const Wd
  rw [hder.deriv]
  field_simp

/-- The quotient (1+qq·xx)/(1+xx), whose power Dl/Wd is the resistance growth factor computed with t₂ʷ divided by that computed with t₂, has derivative (qq−1)/(1+xx)² with respect to xx. -/
theorem deriv_of_resistance_error_base (xx qq : ℝ) (hxx : 0 < xx) (hqq : 0 < qq) :
    deriv (fun xx ↦ (1 + qq * xx) / (1 + xx)) xx = (qq - 1) / (1 + xx) ^ 2 := by
  have hder : HasDerivAt (fun xx ↦ (1 + qq * xx) / (1 + xx)) _ xx :=
    (((hasDerivAt_id' _).const_mul qq).const_add 1).fun_div ((hasDerivAt_id' _).const_add 1) (by positivity)
  rw [hder.deriv]
  ring

end ResistanceDriftOfAnAmorphousGete
